import Mathlib

/-!
# Gold segregation between silicon and a phosphorus emitter: chemical potential and temperature dependence

Dissolved gold is shared between a silicon device region and a phosphorus-doped emitter. It is dilute, with at most one atom per site. In the device region, Cx is the gold concentration, N1 the density of sites and g1 the free energy cost of placing one atom on a site; th is the Boltzmann constant times the temperature.

The segregation coefficient is the equilibrium gold concentration in the emitter divided by that in the device region. N2 is the density of sites in the emitter, Tt the temperature and kb the Boltzmann constant. The free energy cost per atom in the device region minus that in the emitter is dh − Tt·ds, where dh is the enthalpy part and ds the entropy part of this difference. N1, N2, dh and ds do not depend on temperature. All quantities named here are taken as positive.
-/

open Real

namespace GoldSegregationBetweenSiliconAndA

/-- The derivative of the free energy density of dilute gold with respect to the gold concentration is the chemical potential g1 + th·ln(Cx/N1). -/
theorem deriv_free_energy_density_eq_chemical_potential (N1 th g1 Cx : ℝ) (hN1 : 0 < N1) (hth : 0 < th) (hg1 : 0 < g1) (hCx : 0 < Cx) :
    deriv (fun Cx ↦ g1 * Cx + th * Cx * (log (Cx / N1) - 1)) Cx = g1 + th * log (Cx / N1) := by
  have hder : HasDerivAt (fun Cx ↦ g1 * Cx + th * Cx * (log (Cx / N1) - 1)) _ Cx :=
    ((hasDerivAt_id' _).const_mul g1).fun_add (((hasDerivAt_id' _).const_mul th).fun_mul ((((hasDerivAt_id' _).div_const N1).log (by positivity)).sub_const 1))
  rw [hder.deriv]
  field_simp
  ring

/-- The derivative of the logarithm of the segregation coefficient with respect to temperature is −dh/(kb·Tt²). -/
theorem deriv_log_segregation_coefficient_wrt_temperature (N1 N2 Tt kb dh ds : ℝ) (hN1 : 0 < N1) (hN2 : 0 < N2) (hTt : 0 < Tt) (hkb : 0 < kb)
    (hdh : 0 < dh) (hds : 0 < ds) :
    deriv (fun Tt ↦ log (N2 / N1) + (dh - Tt * ds) / (kb * Tt)) Tt = (-dh) / (kb * Tt ^ 2) := by
  have hder : HasDerivAt (fun Tt ↦ log (N2 / N1) + (dh - Tt * ds) / (kb * Tt)) _ Tt :=
    ((((hasDerivAt_id' _).mul_const ds).const_sub dh).fun_div ((hasDerivAt_id' _).const_mul kb) (by positivity)).const_add (log (N2 / N1))
  rw [hder.deriv]
  field_simp
  ring

end GoldSegregationBetweenSiliconAndA
